import Mathlib

/-!
# Tunnelling between a metal and n-type silicon through a thin oxide: occupations and voltage division

Electrons tunnel elastically through a thin oxide between a metal and n-type silicon, with the same transparency in both directions. fs and fm are the occupations of a silicon state and a metal state that have the same energy and the same wavevector parallel to the interface. y is the energy of a state above the Fermi level of its own side, divided by kT. For the division of the applied voltage between oxide and silicon, Cx is the oxide capacitance per area, and Cs is the magnitude of the charge per area that the silicon side, including its interface levels, takes up per unit change of its surface potential. Both are treated as constant.
-/

open Real

namespace TunnellingBetweenAMetalAndN

/-- The weight fs(1 − fm) of the flux from silicon to metal, minus the weight fm(1 − fs) of the return flux, equals the difference fs − fm of the occupations. -/
theorem net_occupation_weight_eq_occupation_difference (fs fm : ℝ) (hfs : 0 < fs) (hfm : 0 < fm) :
    fs * (1 - fm) - fm * (1 - fs) = fs - fm := by
  ring

/-- For a state above the Fermi level, the Boltzmann factor exp(−y) exceeds the Fermi function 1/(1 + exp y) by exp(−y)/(1 + exp y). -/
theorem boltzmann_factor_sub_fermi_function (y : ℝ) (hy : 0 < y) :
    exp (-y) - 1 / (1 + exp y) = exp (-y) / (1 + exp y) := by
  simp only [Real.exp_add, Real.exp_sub, Real.exp_neg]
  field_simp
  ring

/-- If the fraction Cx/(Cx + Cs) of the voltage drops in the silicon and the rest across the oxide, the charges per area and per unit voltage on the metal and on the silicon side are equal in magnitude. -/
theorem charge_balance_for_capacitive_voltage_division (Cx Cs : ℝ) (hCx : 0 < Cx) (hCs : 0 < Cs) :
    Cx * (1 - Cx / (Cx + Cs)) = Cs * Cx / (Cx + Cs) := by
  field_simp
  ring

end TunnellingBetweenAMetalAndN
